import Mathlib

/-!
# Oxidant transport to a dissolving solid through a flowing liquid film

A solid of molar mass M dissolves at molar flux Ns, consuming nu oxidant molecules per formula unit. The oxidant crosses, without reacting, a steady planar liquid film of thickness δ, constant density rho and constant diffusivity D. Its concentration c is cs at the surface (z = 0) and Cz in the bulk (z = δ). The dissolved mass drives a uniform outward mass-average velocity v = M·Ns/rho. The oxidant balance is v·c − D·dc/dz = −nu·Ns. With the mass-transfer coefficient k = D/δ, it gives the flux Ns = (rho·k/M)·ln((nu·rho + M·Cz)/(nu·rho + M·cs)), taken here as given. B = M·Cz/(nu·rho) is the mass of solid that unit mass of bulk liquid can dissolve, and t is the integration variable in ln(1 + B)/B = ∫₀¹ dt/(1 + B·t). All variables in the theorems are positive.
-/

open Real

namespace OxidantTransportToADissolvingSolid

/-- The concentration profile c(z) = (cs + nu·Ns/v)·exp(v·z/D) − nu·Ns/v satisfies the oxidant balance v·c − D·dc/dz = −nu·Ns. -/
theorem exponential_profile_satisfies_oxidant_balance (z D v nu Ns cs : ℝ) (hz : 0 < z) (hD : 0 < D) (hv : 0 < v) (hnu : 0 < nu) (hNs : 0 < Ns)
    (hcs : 0 < cs) :
    v * ((cs + nu * Ns / v) * exp (v * z / D) - nu * Ns / v) - D * deriv (fun z ↦ (cs + nu * Ns / v) * exp (v * z / D) - nu * Ns / v) z = (-nu) * Ns := by
  have hder : HasDerivAt (fun z ↦ (cs + nu * Ns / v) * exp (v * z / D) - nu * Ns / v) _ z :=
    ((((hasDerivAt_id' _).const_mul v).div_const D).exp.const_mul (cs + nu * Ns / v)).sub_const (nu * Ns / v)
  rw [hder.deriv]
  field_simp
  ring

/-- The derivative of the dissolution flux with respect to the surface concentration cs is the negative quantity −rho·k/(nu·rho + M·cs). -/
theorem flux_derivative_wrt_surface_concentration (nu cs rho M Cz k : ℝ) (hnu : 0 < nu) (hcs : 0 < cs) (hrho : 0 < rho) (hM : 0 < M)
    (hCz : 0 < Cz) (hk : 0 < k) :
    deriv (fun cs ↦ rho * k / M * log ((nu * rho + M * Cz) / (nu * rho + M * cs))) cs = (-rho) * k / (nu * rho + M * cs) := by
  have hder : HasDerivAt (fun cs ↦ rho * k / M * log ((nu * rho + M * Cz) / (nu * rho + M * cs))) _ cs :=
    (((hasDerivAt_const _ (nu * rho + M * Cz)).fun_div (((hasDerivAt_id' _).const_mul M).const_add (nu * rho)) (by positivity)).log (by positivity)).const_mul (rho * k / M)
  rw [hder.deriv]
  field_simp
  ring

/-- At zero surface concentration, the dissolution flux equals its value without flow, k·Cz/nu, times ln(1 + B)/B, where B = M·Cz/(nu·rho). -/
theorem flux_at_zero_surface_concentration (nu rho M Cz k : ℝ) (hnu : 0 < nu) (hrho : 0 < rho) (hM : 0 < M) (hCz : 0 < Cz)
    (hk : 0 < k) :
    rho * k / M * log ((nu * rho + M * Cz) / (nu * rho)) = k * Cz / nu * log (1 + M * Cz / (nu * rho)) / (M * Cz / (nu * rho)) := by
  field_simp

/-- The integrand 1/(1 + B·t) of the flow factor ln(1 + B)/B equals its first-order expansion 1 − B·t plus the exact remainder B²·t²/(1 + B·t). -/
theorem flow_factor_integrand_expansion_with_remainder (B t : ℝ) (hB : 0 < B) (ht : 0 < t) :
    1 / (1 + B * t) = 1 - B * t + B ^ 2 * t ^ 2 / (1 + B * t) := by
  field_simp
  ring

end OxidantTransportToADissolvingSolid
